import Mathlib

/-!
# Porosity and surface area of random sphere and fibre networks during atomic layer deposition

A porous solid consists of overlapping spheres or of infinitely long, straight, overlapping fibres. Atomic layer deposition coats it with a film of uniform thickness throughout the fully accessible pore space. The sphere centres form a homogeneous Poisson process of points, the fibre axes one of lines, and both stay fixed during coating. The radius including the film is r, for spheres and fibres alike; n is the number of sphere centres per total volume, and L is the fibre axis length per total volume.

The porosity, the mean pore volume per total volume, is taken as exp(−4πnr³/3) for spheres and exp(−πLr²) for fibres. The exposed area per total volume is taken as the full surface of the spheres, 4πnr², or the lateral surface of the fibres, 2πLr, times the porosity, which is the exposed fraction.
-/

open Real

namespace PorosityAndSurfaceAreaOfRandom

/-- For overlapping spheres, the decrease of the porosity per increase of the coated radius r equals the exposed area per total volume. -/
theorem neg_deriv_sphere_porosity_eq_exposed_area (n r : ℝ) (hn : 0 < n) (hr : 0 < r) :
    -deriv (fun r ↦ exp ((-4) * π * n * r ^ 3 / 3)) r = 4 * π * n * r ^ 2 * exp ((-4) * π * n * r ^ 3 / 3) := by
  have hder : HasDerivAt (fun r ↦ exp ((-4) * π * n * r ^ 3 / 3)) _ r :=
    ((((hasDerivAt_id' _).fun_pow 3).const_mul ((-4) * π * n)).div_const 3).exp
  rw [hder.deriv]
  ring

/-- For long overlapping fibres, the decrease of the porosity per increase of the coated radius r equals the exposed area per total volume. -/
theorem neg_deriv_fibre_porosity_eq_exposed_area (r L : ℝ) (hr : 0 < r) (hL : 0 < L) :
    -deriv (fun r ↦ exp ((-π) * L * r ^ 2)) r = 2 * π * L * r * exp ((-π) * L * r ^ 2) := by
  have hder : HasDerivAt (fun r ↦ exp ((-π) * L * r ^ 2)) _ r :=
    (((hasDerivAt_id' _).fun_pow 2).const_mul ((-π) * L)).exp
  rw [hder.deriv]
  ring

end PorosityAndSurfaceAreaOfRandom
